import Mathlib

/-!
# Knudsen's interpolation for the conductance of a capillary

An ideal gas flows steadily and isothermally through a long tube of radius rr and length Ls, under a pressure difference small against the mean pressure ps. The gas has viscosity es and mean molecular speed vs; its mean free path is defined as λ = π·es·vs/(4·ps). The Poiseuille conductance π·rr⁴·ps/(8·es·Ls) and the free-molecular conductance for diffusely reflecting walls, C_mol = 2π·rr³·vs/(3·Ls), are taken as given.

For the conductance C, Knudsen's interpolation is assumed: C/C_mol = f(y) = As·y + (1 + Bs·y)/(1 + Ds·y), where y = rr/λ. The dimensionless coefficient As is fixed by equating As·y·C_mol to the Poiseuille conductance; Bs and Ds are assumed dimensionless coefficients. In the last theorem Bs is written as Ds − As·ss², so that ss = √((Ds − Bs)/As).
-/

open Real

namespace KnudsenSInterpolationForTheConductance

/-- The Poiseuille conductance divided by the free-molecular conductance equals 3π/64 times the ratio of the tube radius to the mean free path. -/
theorem poiseuille_to_free_molecular_conductance_ratio (rr ps es vs Ls : ℝ) (hrr : 0 < rr) (hps : 0 < ps) (hes : 0 < es) (hvs : 0 < vs)
    (hLs : 0 < Ls) :
    π * rr ^ 4 * ps / (8 * es * Ls) / (2 * π * rr ^ 3 * vs / (3 * Ls)) = 3 * π / 64 * rr / (π * es * vs / (4 * ps)) := by
  field_simp
  ring

/-- For positive y and positive coefficients, the derivative of Knudsen's interpolation f with respect to y is As − (Ds − Bs)/(1 + Ds·y)². -/
theorem knudsen_interpolation_slope (y As Bs Ds : ℝ) (hy : 0 < y) (hAs : 0 < As) (hBs : 0 < Bs) (hDs : 0 < Ds) :
    deriv (fun y ↦ As * y + (1 + Bs * y) / (1 + Ds * y)) y = As - (Ds - Bs) / (1 + Ds * y) ^ 2 := by
  have hder : HasDerivAt (fun y ↦ As * y + (1 + Bs * y) / (1 + Ds * y)) _ y :=
    ((hasDerivAt_id' _).const_mul As).fun_add ((((hasDerivAt_id' _).const_mul Bs).const_add 1).fun_div (((hasDerivAt_id' _).const_mul Ds).const_add 1) (by positivity))
  rw [hder.deriv]
  ring

/-- For positive As, Ds and ss, Knudsen's interpolation with Bs = Ds − As·ss² has zero slope at y = (ss − 1)/Ds, stated in the form f′(y) + 1 = 1. -/
theorem knudsen_interpolation_stationary_point (As Ds ss : ℝ) (hAs : 0 < As) (hDs : 0 < Ds) (hss : 0 < ss)
    (hne : 1 + Ds * ((ss - 1) / Ds) ≠ 0) :
    deriv (fun y ↦ As * y + (1 + (Ds - As * ss ^ 2) * y) / (1 + Ds * y)) ((ss - 1) / Ds) + 1 = 1 := by
  have hder : HasDerivAt (fun y ↦ As * y + (1 + (Ds - As * ss ^ 2) * y) / (1 + Ds * y)) _ ((ss - 1) / Ds) :=
    ((hasDerivAt_id' _).const_mul As).fun_add ((((hasDerivAt_id' _).const_mul (Ds - As * ss ^ 2)).const_add 1).fun_div (((hasDerivAt_id' _).const_mul Ds).const_add 1) (by positivity))
  rw [hder.deriv]
  grind

end KnudsenSInterpolationForTheConductance
